import Mathlib

/-!
# Iterated stockholder atoms for two Slater spheres

A model dimer has nuclei A and B a distance L apart and electron density rho = n_A·a + n_B·b. Here n_A, n_B are populations, and a = α³/(8π)·exp(−α·r_A), b = β³/(8π)·exp(−β·r_B) are normalised Slater spheres at distances r_A, r_B from the nuclei. Iterated stockholder atoms minimise ∫[rho·ln(rho/w) + w − rho] dV, where the promolecule w is the sum of two non-negative spherical weights, one per nucleus. In the theorems rho, w, a and b are values at one point.

With equal populations n_A = n_B, equal exponents α = β and weights n_A·a and n_B·b, the fraction of B's sphere assigned to A is ∫ab/(a + b) dV. Such fractions are integrated in the coordinates ξ = (r_A + r_B)/L and η = (r_A − r_B)/L, with dV = (πL³/4)(ξ² − η²) dξ dη. The dimensionless exponent of B is u = βL/2.
-/

open Real

namespace IteratedStockholderAtomsForTwoSlater

/-- For positive density rho and promolecule w, the derivative of the integrand rho·ln(rho/w) + w − rho with respect to w is 1 − rho/w. -/
theorem stockholder_integrand_deriv_promolecule (rho w : ℝ) (hrho : 0 < rho) (hw : 0 < w) :
    deriv (fun w ↦ rho * log (rho / w) + w - rho) w = 1 - rho / w := by
  have hder : HasDerivAt (fun w ↦ rho * log (rho / w) + w - rho) _ w :=
    (((((hasDerivAt_const _ rho).fun_div (hasDerivAt_id' _) (by positivity)).log (by positivity)).const_mul rho).fun_add (hasDerivAt_id' _)).sub_const rho
  rw [hder.deriv]
  field_simp
  ring

/-- The integrand rho·ln(rho/w) + w − rho is zero where the promolecule w equals the positive density rho. -/
theorem stockholder_integrand_vanishes_at_density (rho : ℝ) (hrho : 0 < rho) :
    rho * log (rho / rho) + rho - rho = 0 := by
  norm_num

/-- For positive values a and b of the two Slater spheres, (a + b)/4 minus ab/(a + b) equals (a − b)²/(4(a + b)). -/
theorem quarter_sum_sub_product_over_sum (a b : ℝ) (ha : 0 < a) (hb : 0 < b) :
    (a + b) / 4 - a * b / (a + b) = (a - b) ^ 2 / (4 * (a + b)) := by
  field_simp
  ring

/-- For positive u and L, the normalisation constant β³/(8π) of B's sphere, with β = 2u/L, times the prefactor πL³/4 of the volume element equals u³/4. -/
theorem slater_normalisation_mul_volume_prefactor (u L : ℝ) (hu : 0 < u) (hL : 0 < L) :
    (2 * u / L) ^ 3 / (8 * π) * π * L ^ 3 / 4 = u ^ 3 / 4 := by
  field_simp
  ring

end IteratedStockholderAtomsForTwoSlater
